import Mathlib

/-!
# The fourth-order exchange gradient expansion without the Laplacian

For a slowly varying, spin-unpolarised density n, the exchange enhancement factor through fourth order is taken as 1+10p/81+G4, with G4 = G(p,q) = 146q²/2025−73pq/405+Dc·p². Here p = |∇n|²/(4kF²n²), q = ∇²n/(4kF²n), and kF is the local Fermi wave number. With τ, τW, τunif the positive, von Weizsäcker and uniform-gas kinetic-energy densities, b = 1−(τ−τW)/τunif. The assumed second-order expansion of τ makes the Laplacian-free qt = 2p/3−9b/20 equal q up to a fourth-order error dl = qt−q. Gt is G(p,qt) written in p and b. For Dc=0, cqq, cpq are G's signed coefficients of q², pq; cpp, cpb, cbb are Gt's of p², pb, b²; and Caf = Gt/p². The rational meta-GGA enhancement factor has inner function x and parameter kp. Deep inside the Airy gas, the smooth part has q/p → 1/3 and b/p → 20/27.
-/

open Real

namespace TheFourthOrderExchangeGradientExpansion

/-- For positive p, q, dl and Dc, replacing q by q + dl changes the fourth-order term G4 by (292q/2025 − 73p/405)·dl + 146·dl²/2025. -/
theorem fourth_order_term_change_under_shift_of_q (p q dl Dc G4 : ℝ) (hp : 0 < p) (hq : 0 < q) (hdl : 0 < dl) (hDc : 0 < Dc)
    (eG4 : G4 = 146 * q ^ 2 / 2025 - 73 * p * q / 405 + Dc * p ^ 2) :
    146 * (q + dl) ^ 2 / 2025 - 73 * p * (q + dl) / 405 + Dc * p ^ 2 - G4 = (292 * q / 2025 - 73 * p / 405) * dl + 146 * dl ^ 2 / 2025 := by
  subst eG4
  ring

/-- For positive p and b, the square of qt = 2p/3 − 9b/20 is 4p²/9 − 3pb/5 + 81b²/400. -/
theorem square_of_laplacian_free_variable (p b qt : ℝ) (hp : 0 < p) (hb : 0 < b) (eqt : qt = 2 * p / 3 - 9 * b / 20) :
    qt ^ 2 = 4 * p ^ 2 / 9 - 3 * p * b / 5 + 81 * b ^ 2 / 400 := by
  subst eqt
  ring

/-- For positive p, b and Dc, the fourth-order term with qt in place of q equals (Dc − 1606/18225)·p² + 511pb/13500 + 73b²/5000. -/
theorem fourth_order_term_in_laplacian_free_form (p b Dc Gt qt : ℝ) (hp : 0 < p) (hb : 0 < b) (hDc : 0 < Dc)
    (eGt : Gt = (Dc - 1606 / 18225) * p ^ 2 + 511 * p * b / 13500 + 73 * b ^ 2 / 5000)
    (eqt : qt = 2 * p / 3 - 9 * b / 20) :
    146 * qt ^ 2 / 2025 - 73 * p * qt / 405 + Dc * p ^ 2 = Gt := by
  subst eqt eGt
  ring

/-- For positive kp and x, the two forms 1 + kp − kp/(1 + x/kp) and 1 + x/(1 + x/kp) of the rational enhancement factor are equal. -/
theorem rational_enhancement_factor_forms_agree (kp x : ℝ) (hkp : 0 < kp) (hx : 0 < x) :
    1 + kp - kp / (1 + x / kp) = 1 + x / (1 + x / kp) := by
  field_simp
  ring

/-- For positive p and b, with cpp, cpb and cbb formed from cqq = 146/45² and cpq = −73/405, the Laplacian-free fourth-order term divided by p² is Caf = (−1606p²/18225 + 511pb/13500 + 73b²/5000)/p². -/
theorem laplacian_free_term_over_p_squared (p b cqq cbb cpq cpb cpp Caf : ℝ) (hp : 0 < p) (hb : 0 < b) (ecqq : cqq = 146 / 45 ^ 2)
    (ecbb : cbb = 81 * cqq / 400) (ecpq : cpq = (-73) / 405)
    (ecpb : cpb = (-3) * cqq / 5 - 9 * cpq / 20) (ecpp : cpp = 4 * cqq / 9 + 2 * cpq / 3)
    (eCaf : Caf = (cpp * p ^ 2 + cpb * p * b + cbb * b ^ 2) / p ^ 2) :
    Caf = ((-1606) * p ^ 2 / 18225 + 511 * p * b / 13500 + 73 * b ^ 2 / 5000) / p ^ 2 := by
  subst eCaf ecpp ecpb ecpq ecbb ecqq
  ring

/-- At the deep Airy-gas ratio q = p/3, with p > 0 and Dc = 0, the fourth-order term in its Laplacian form, divided by p², equals −949/18225. -/
theorem laplacian_form_at_deep_airy_ratio (p : ℝ) (hp : 0 < p) :
    (146 / 45 ^ 2 * (p / 3) ^ 2 + (-73) / 405 * p * (p / 3)) / p ^ 2 = (-949) / 18225 := by
  field_simp
  ring

/-- At the deep Airy-gas ratio b = 20p/27, with p > 0 and Dc = 0, the Laplacian-free fourth-order term divided by p² also equals −949/18225. -/
theorem laplacian_free_form_at_deep_airy_ratio (p : ℝ) (hp : 0 < p) :
    ((4 * (146 / 45 ^ 2) / 9 + 2 * ((-73) / 405) / 3) * p ^ 2 + ((-3) * (146 / 45 ^ 2) / 5 - 9 * ((-73) / 405) / 20) * p * (20 * p / 27) + 81 * (146 / 45 ^ 2) / 400 * (20 * p / 27) ^ 2) / p ^ 2 = (-949) / 18225 := by
  field_simp
  ring

end TheFourthOrderExchangeGradientExpansion
